import Mathlib

/-!
# Transfer function of a uniform RC line with a bridging capacitance

A uniform RC line has constant total resistance R and total capacitance C to ground, with no inductance or leakage. Its output carries no load, but a lumped capacitance Cb bridges input and output. The symbol p is the ratio Cb/C. For signals varying as exp(iωt), the line's propagation parameter θ satisfies θ² = iωRC. Ohm's law and charge conservation give the transfer function

H = Vout/Vin = (1 + pθ sinh θ)/(cosh θ + pθ sinh θ).

Without the bridge it is H₀ = 1/cosh θ. The quantity u = pθ tanh θ is the ratio of the line's output impedance to the impedance of the bridge.

The symbol th stands for θ. For sinusoidal signals θ is complex; the theorems state the algebraic identities for real th > 0 and p > 0.
-/

open Real

namespace TransferFunctionOfAUniformRc

/-- For real positive θ and p, the transfer expression H = (1 + pθ sinh θ)/(cosh θ + pθ sinh θ) equals (H₀ + u)/(1 + u), where H₀ = 1/cosh θ and u = pθ tanh θ. -/
theorem bridged_transfer_eq_unbridged_add_u_div_one_add_u (th p : ℝ) (hth : 0 < th) (hp : 0 < p) :
    (1 + p * th * sinh th) / (cosh th + p * th * sinh th) = (1 / cosh th + p * th * tanh th) / (1 + p * th * tanh th) := by
  rw [Real.tanh_eq_sinh_div_cosh]
  field_simp

/-- For real positive θ and p, the ratio of the transfer expressions with and without the bridge, H/H₀ = H cosh θ, equals (1 + pθ sinh θ)/(1 + u), where u = pθ tanh θ. -/
theorem bridged_to_unbridged_transfer_ratio (th p : ℝ) (hth : 0 < th) (hp : 0 < p) :
    cosh th * (1 + p * th * sinh th) / (cosh th + p * th * sinh th) = (1 + p * th * sinh th) / (1 + p * th * tanh th) := by
  rw [Real.tanh_eq_sinh_div_cosh]
  field_simp

end TransferFunctionOfAUniformRc
